import Mathlib

/-!
# Relative error of a photon rate measured with binary avalanche pixels

A block of N avalanche pixels views a uniform, steady lamp for a known exposure time. Each pixel stores one bit, which is 1 if it has detected at least one photon and 0 otherwise. Potential detections in each pixel follow a Poisson law with mean a, the same for all pixels. The pixels are independent, and dark counts, afterpulses and cross-talk are absent. The mean a is estimated from the fraction of pixels that fired. To leading order in 1/N, the squared relative standard error of this estimate is (exp a − 1)/(N a²). The function (exp a − 1)/a² is therefore this squared error multiplied by N.
-/

open Real

namespace RelativeErrorOfAPhotonRate

/-- For a positive mean a, the derivative with respect to a of (exp a − 1)/a², the squared relative error multiplied by the number of pixels, is ((a − 2) exp a + 2)/a³. -/
theorem deriv_scaled_sq_relative_error (a : ℝ) (ha : 0 < a) :
    deriv (fun a ↦ (exp a - 1) / a ^ 2) a = ((a - 2) * exp a + 2) / a ^ 3 := by
  have hder : HasDerivAt (fun a ↦ (exp a - 1) / a ^ 2) _ a :=
    ((hasDerivAt_id' _).exp.sub_const 1).fun_div ((hasDerivAt_id' _).fun_pow 2) (by positivity)
  rw [hder.deriv]
  field_simp
  ring

/-- The numerator (a − 2) exp a + 2 of the slope of the scaled squared error has the derivative (a − 1) exp a with respect to the mean a, for positive a. -/
theorem deriv_error_slope_numerator (a : ℝ) (ha : 0 < a) :
    deriv (fun a ↦ (a - 2) * exp a + 2) a = (a - 1) * exp a := by
  have hder : HasDerivAt (fun a ↦ (a - 2) * exp a + 2) _ a :=
    (((hasDerivAt_id' _).sub_const 2).fun_mul (hasDerivAt_id' _).exp).add_const 2
  rw [hder.deriv]
  ring

end RelativeErrorOfAPhotonRate
